import Mathlib

/-!
# Derivatives for the phase-matching factor of four-wave mixing

Three undepleted monochromatic plane waves cross a uniform, lossless, non-reflecting slab of thickness L and generate a four-wave-mixing signal, calculated to first order in the nonlinear polarisation. The phase mismatch Δk is the wave number of the nonlinear source along the slab normal minus that of the free signal wave. The signal intensity is proportional to the phase-matching factor F = sinc²(ΔkL/2), where sinc x = sin x / x for x ≠ 0.

In both theorems the real variable x stands for |Δk|L/2, half the magnitude of the phase mismatch accumulated across the slab. It is taken to be positive, and derivatives are with respect to x. The two derivatives are the calculus steps used to find how F changes with the mismatch at fixed thickness.
-/

open Real

namespace DerivativesForThePhaseMatchingFactor

/-- For x > 0, the derivative of sin x / x, whose square is the phase-matching factor, is (x cos x − sin x)/x². -/
theorem deriv_sinc (x : ℝ) (hx : 0 < x) :
    deriv (fun x ↦ sin x / x) x = (x * cos x - sin x) / x ^ 2 := by
  have hder : HasDerivAt (fun x ↦ sin x / x) _ x :=
    (hasDerivAt_id' _).sin.fun_div (hasDerivAt_id' _) (by positivity)
  rw [hder.deriv]
  ring

/-- For x > 0, the numerator x cos x − sin x of the derivative of sinc x has itself the derivative −x sin x. -/
theorem deriv_numerator_of_sinc_derivative (x : ℝ) (hx : 0 < x) :
    deriv (fun x ↦ x * cos x - sin x) x = (-x) * sin x := by
  have hder : HasDerivAt (fun x ↦ x * cos x - sin x) _ x :=
    ((hasDerivAt_id' _).fun_mul (hasDerivAt_id' _).cos).fun_sub (hasDerivAt_id' _).sin
  rw [hder.deriv]
  ring

end DerivativesForThePhaseMatchingFactor
